import Mathlib

/-!
# Supply drop between back-side taps of buried power and ground rails

Cells lie between a buried power rail and an identical ground rail, both infinitely long with resistance r per length. Taps of resistance Rv, spaced at pitch p, join each rail to its equipotential back-side plane (V₀ for power, 0 for ground). The cells pass a steady, uniform current j per length from power to ground. Position x is measured from a tap, with 0≤x≤p, and rail currents count positive along +x.

The following expressions are taken as given. By periodicity and symmetry, the power rail carries j(p/2−x) and the ground rail j(x−p/2). By Ohm's law, the power rail lies below V₀, and the ground rail above 0, by the same amount d(x) = Rv·j·p + r·j·x(p−x)/2. A cell sees the difference between the rails, so it loses 2d(x) of the supply voltage.
-/

open Real

namespace SupplyDropBetweenBackSideTaps

/-- The power-rail current j(p/2 − x) has derivative −j with respect to x. -/
theorem power_rail_current_slope (x p j : ℝ) (hx : 0 < x) (hp : 0 < p) (hj : 0 < j) :
    deriv (fun x ↦ j * (p / 2 - x)) x = -j := by
  have hder : HasDerivAt (fun x ↦ j * (p / 2 - x)) _ x :=
    ((hasDerivAt_id' _).const_sub (p / 2)).const_mul j
  rw [hder.deriv]
  ring

/-- The power-rail current at x = 0 exceeds that at x = p by j·p, the current the cells draw over one pitch. -/
theorem power_rail_current_decrease_over_one_pitch (p j : ℝ) (hp : 0 < p) (hj : 0 < j) :
    j * (p / 2 - 0) - j * (p / 2 - p) = j * p := by
  ring

/-- The derivative of the power-rail drop d(x) with respect to x vanishes midway between taps, at x = p/2. -/
theorem power_rail_drop_stationary_at_midpoint (p r j Rv : ℝ) (hp : 0 < p) (hr : 0 < r) (hj : 0 < j) (hRv : 0 < Rv) :
    deriv (fun x ↦ Rv * j * p + r * j * x * (p - x) / 2) (p / 2) = 0 := by
  have hder : HasDerivAt (fun x ↦ Rv * j * p + r * j * x * (p - x) / 2) _ (p / 2) :=
    ((((hasDerivAt_id' _).const_mul (r * j)).fun_mul ((hasDerivAt_id' _).const_sub p)).div_const 2).const_add (Rv * j * p)
  rw [hder.deriv]
  ring

/-- Midway between taps, the drop of the power rail alone is d(p/2) = r·j·p²/8 + Rv·j·p. -/
theorem power_rail_drop_at_midpoint (p r j Rv : ℝ) (hp : 0 < p) (hr : 0 < r) (hj : 0 < j) (hRv : 0 < Rv) :
    Rv * j * p + r * j * (p / 2) * (p - p / 2) / 2 = r * j * p ^ 2 / 8 + Rv * j * p := by
  ring

/-- The ground-rail current j(x − p/2) has derivative +j with respect to x. -/
theorem ground_rail_current_slope (x p j : ℝ) (hx : 0 < x) (hp : 0 < p) (hj : 0 < j) :
    deriv (fun x ↦ j * (x - p / 2)) x = j := by
  have hder : HasDerivAt (fun x ↦ j * (x - p / 2)) _ x :=
    ((hasDerivAt_id' _).sub_const (p / 2)).const_mul j
  rw [hder.deriv]
  ring

/-- Midway between taps, the loss of cell voltage, counting both the power-rail drop and the equal ground-rail rise, is 2d(p/2) = r·j·p²/4 + 2·Rv·j·p. -/
theorem cell_voltage_loss_at_midpoint (p r j Rv : ℝ) (hp : 0 < p) (hr : 0 < r) (hj : 0 < j) (hRv : 0 < Rv) :
    2 * (Rv * j * p + r * j * (p / 2) * (p - p / 2) / 2) = r * j * p ^ 2 / 4 + 2 * Rv * j * p := by
  ring

end SupplyDropBetweenBackSideTaps
